import Mathlib

/-!
# An SRAM latch loaded by a read port: divergence of the flow and the quadratic for the separatrix slope

Two identical cross-coupled inverters, with output conductance G and midpoint gain g, drive nodes at voltages V₁ and V₂ from a constant supply V_DD. Each node has capacitance C, and a read-port gate adds a constant capacitance C_g to node 1, so the capacitance ratio is r = C₁/C₂ = (C + C_g)/C. The scaled voltages are x = 2V₁/V_DD − 1 and y = 2V₂/V_DD − 1. With τ = C/G, the assumed model is

τ dx/dt = −(x + tanh(g·y))/r,
τ dy/dt = −(y + tanh(g·x)).

For g > 1 the origin is a saddle between the two stored states. The slopes m = dV₂/dV₁ of its eigenvectors are the roots of the slope quadratic g·m² + (1 − r)·m − g·r. The positive root is the slope, at the saddle, of the separatrix dividing the basins of the stored states.
-/

open Real

namespace AnSramLatchLoadedByA

/-- For positive x, y, g and r, the divergence of the field (τ dx/dt, τ dy/dt) with respect to (x, y) equals −(1/r + 1). -/
theorem divergence_of_loaded_latch_flow (x y g r : ℝ) (hx : 0 < x) (hy : 0 < y) (hg : 0 < g) (hr : 0 < r) :
    deriv (fun x ↦ (-(x + tanh (g * y))) / r) x + deriv (fun y ↦ -(y + tanh (g * x))) y = -(1 / r + 1) := by
  have hder1 : HasDerivAt (fun x ↦ (-(x + tanh (g * y))) / r) _ x :=
    ((hasDerivAt_id' _).add_const (tanh (g * y))).fun_neg.div_const r
  have hder2 : HasDerivAt (fun y ↦ -(y + tanh (g * x))) _ y :=
    ((hasDerivAt_id' _).add_const (tanh (g * x))).fun_neg
  rw [hder1.deriv, hder2.deriv]
  ring

/-- For positive gain g and capacitance ratio r, the slope quadratic takes the value (1 − r)·√r at m = √r. -/
theorem slope_quadratic_at_sqrt_capacitance_ratio (g r : ℝ) (hg : 0 < g) (hr : 0 < r) :
    g * (√r) ^ 2 + (1 - r) * √r - g * r = (1 - r) * √r := by
  rw [Real.sq_sqrt (by positivity)]
  ring

/-- For positive gain g and capacitance ratio r, the slope quadratic takes the value r·(r − 1)·(g − 1) at m = r. -/
theorem slope_quadratic_at_capacitance_ratio (g r : ℝ) (hg : 0 < g) (hr : 0 < r) :
    g * r ^ 2 + (1 - r) * r - g * r = r * (r - 1) * (g - 1) := by
  ring

end AnSramLatchLoadedByA
